import Mathlib

/-!
# Ablation crater size with lateral carrier diffusion

A Gaussian laser pulse with energy En, 1/e² intensity radius w and peak fluence F₀ = 2·En/(πw²) instantly creates carriers by two-photon absorption, with density proportional to exp(−4r²/w²) at distance r from the axis. They diffuse with constant diffusivity Da; losses are linear and equal at all radii. At time t the relative profile is exp(−4r²/(w²(1+s)))/(1+s), with s = 16·Da·t/w². A point ablates if its surface density exceeds a critical value at a decision time; sp is s at that time. Fth is the threshold fluence for a laterally uniform beam, and q = F₀/Fth. For q ≥ √(1+sp), this model gives the squared crater diameter D² = 2w²(1+sp)[ln q − ½ ln(1+sp)]. The theorems take the expressions for the profile and D² as given.
-/

open Real

namespace AblationCraterSizeWithLateralCarrier

/-- At time zero, the expression for the spreading Gaussian carrier profile equals the initial two-photon profile exp(−4r²/w²). -/
theorem spread_profile_at_time_zero_eq_initial_profile (r w Da : ℝ) (hr : 0 < r) (hw : 0 < w) (hDa : 0 < Da) (hne : 1 + 16 * Da * 0 / w ^ 2 ≠ 0)
    (hne1 : w ^ 2 * (1 + 16 * Da * 0 / w ^ 2) ≠ 0) :
    exp ((-4) * r ^ 2 / (w ^ 2 * (1 + 16 * Da * 0 / w ^ 2))) / (1 + 16 * Da * 0 / w ^ 2) = exp ((-4) * r ^ 2 / w ^ 2) := by
  ring

/-- The slope of the expression for D² against the logarithm of pulse energy, written as En times the derivative with respect to En, is 2w²(1+sp), independent of En. -/
theorem squared_diameter_slope_against_log_energy (w sp En Fth : ℝ) (hw : 0 < w) (hsp : 0 < sp) (hEn : 0 < En) (hFth : 0 < Fth) :
    En * deriv (fun En ↦ 2 * w ^ 2 * (1 + sp) * (log (2 * En / (π * w ^ 2 * Fth)) - log (1 + sp) / 2)) En = 2 * w ^ 2 * (1 + sp) := by
  have hder : HasDerivAt (fun En ↦ 2 * w ^ 2 * (1 + sp) * (log (2 * En / (π * w ^ 2 * Fth)) - log (1 + sp) / 2)) _ En :=
    (((((hasDerivAt_id' _).const_mul 2).div_const (π * w ^ 2 * Fth)).log (by positivity)).sub_const (log (1 + sp) / 2)).const_mul (2 * w ^ 2 * (1 + sp))
  rw [hder.deriv]
  field_simp

/-- At fixed beam radius w and fluence ratio q, the derivative of the expression for D² with respect to the diffusion parameter sp, taken at sp = 0, is w²(2 ln q − 1). -/
theorem squared_diameter_first_order_diffusion_coefficient (w q : ℝ) (hw : 0 < w) (hq : 0 < q) :
    deriv (fun sp ↦ 2 * w ^ 2 * (1 + sp) * (log q - log (1 + sp) / 2)) 0 = w ^ 2 * (2 * log q - 1) := by
  have hder : HasDerivAt (fun sp ↦ 2 * w ^ 2 * (1 + sp) * (log q - log (1 + sp) / 2)) _ 0 :=
    (((hasDerivAt_id' _).const_add 1).const_mul (2 * w ^ 2)).fun_mul (((((hasDerivAt_id' _).const_add 1).log (by positivity)).div_const 2).const_sub (log q))
  rw [hder.deriv]
  simp
  ring

end AblationCraterSizeWithLateralCarrier
